import Mathlib

/-!
# Energy, relaxation and volume weighting of antiferromagnetic grains coupled to a ferromagnet

An antiferromagnetic film of thickness d consists of independent columnar grains coupled to a ferromagnet. A grain of interface area A and volume V = Ad has energy kk·V·sin²(th) − JA·cos(th): kk is the anisotropy density, J the interface coupling, th the Néel vector's angle from the favoured easy direction. With jj = J/d, the reduced coupling is hh = jj/(2·kk) < 1, and the lower barrier per volume is kk·(1 − hh)².

Grains leave the unfavoured and favoured minima at rates ku and kf. The polarisation, the favoured minimum's probability minus the unfavoured one's, starts at p0; tt is time.

Grain volumes are lognormal by number, with median V₀; y = ln(V/V₀) has standard deviation sg. Weighted by volume, the distribution is lognormal with the same sg and median vmed = V₀·exp(sg²); its density is w(v) at grain volume v.
-/

open Real

namespace EnergyRelaxationAndVolumeWeightingOf

/-- The grain energy in units of kk·V, sin²(th) − 2·hh·cos(th), has derivative 2·sin(th)·(cos(th) + hh) with respect to the angle th. -/
theorem reduced_grain_energy_angle_derivative (th hh : ℝ) (hhh : 0 < hh) :
    deriv (fun th ↦ (sin th) ^ 2 - 2 * hh * cos th) th = 2 * sin th * (cos th + hh) := by
  have hder : HasDerivAt (fun th ↦ (sin th) ^ 2 - 2 * hh * cos th) _ th :=
    ((hasDerivAt_id' _).sin.fun_pow 2).fun_sub ((hasDerivAt_id' _).cos.const_mul (2 * hh))
  rw [hder.deriv]
  ring

/-- For constant positive rates, the polarisation p that relaxes exponentially from p0 towards (ku − kf)/(ku + kf) at the rate ku + kf satisfies dp/d(tt) = (ku − kf) − (ku + kf)·p at positive times. -/
theorem exponential_relaxation_solves_polarisation_rate_equation (p0 ku kf tt : ℝ) (hku : 0 < ku) (hkf : 0 < kf) (htt : 0 < tt) :
    deriv (fun tt ↦ p0 * exp ((-(ku + kf)) * tt) + (ku - kf) / (ku + kf) * (1 - exp ((-(ku + kf)) * tt))) tt = ku - kf - (ku + kf) * (p0 * exp ((-(ku + kf)) * tt) + (ku - kf) / (ku + kf) * (1 - exp ((-(ku + kf)) * tt))) := by
  have hder : HasDerivAt (fun tt ↦ p0 * exp ((-(ku + kf)) * tt) + (ku - kf) / (ku + kf) * (1 - exp ((-(ku + kf)) * tt))) _ tt :=
    (((hasDerivAt_id' _).const_mul (-(ku + kf))).exp.const_mul p0).fun_add ((((hasDerivAt_id' _).const_mul (-(ku + kf))).exp.const_sub 1).const_mul ((ku - kf) / (ku + kf)))
  rw [hder.deriv]
  field_simp
  ring

/-- The exponent y − y²/(2·sg²) of the volume-weighted Gaussian in y equals the constant sg²/2 plus the exponent of a Gaussian of the same width centred at y = sg². -/
theorem volume_weighted_exponent_completed_square (y sg : ℝ) (hsg : 0 < sg) :
    y - y ^ 2 / (2 * sg ^ 2) = sg ^ 2 / 2 - (y - sg ^ 2) ^ 2 / (2 * sg ^ 2) := by
  field_simp
  ring

/-- The derivative of the volume-weighted lognormal density with respect to the volume v satisfies v²·w′(v) = −(1 + z/sg)·φ(z)/sg, where z = ln(v/vmed)/sg and φ is the standard normal density. -/
theorem volume_weighted_lognormal_density_derivative (sg v vmed : ℝ) (hsg : 0 < sg) (hv : 0 < v) (hvmed : 0 < vmed) :
    v ^ 2 * deriv (fun v ↦ exp ((-(log (v / vmed)) ^ 2) / (2 * sg ^ 2)) / (√(2 * π) * sg * v)) v = (-(1 + log (v / vmed) / sg ^ 2)) * exp ((-(log (v / vmed)) ^ 2) / (2 * sg ^ 2)) / (√(2 * π) * sg) := by
  have hder : HasDerivAt (fun v ↦ exp ((-(log (v / vmed)) ^ 2) / (2 * sg ^ 2)) / (√(2 * π) * sg * v)) _ v :=
    (((((hasDerivAt_id' _).div_const vmed).log (by positivity)).fun_pow 2).fun_neg.div_const (2 * sg ^ 2)).exp.fun_div ((hasDerivAt_id' _).const_mul (√(2 * π) * sg)) (by positivity)
  rw [hder.deriv]
  field_simp
  ring

/-- At fixed jj, the lower barrier per volume, kk·(1 − jj/(2·kk))², has derivative 1 − (jj/(2·kk))², that is 1 − hh², with respect to the anisotropy density kk. -/
theorem barrier_density_anisotropy_derivative (kk jj : ℝ) (hkk : 0 < kk) (hjj : 0 < jj) :
    deriv (fun kk ↦ kk * (1 - jj / (2 * kk)) ^ 2) kk = 1 - (jj / (2 * kk)) ^ 2 := by
  have hder : HasDerivAt (fun kk ↦ kk * (1 - jj / (2 * kk)) ^ 2) _ kk :=
    (hasDerivAt_id' _).fun_mul ((((hasDerivAt_const _ jj).fun_div ((hasDerivAt_id' _).const_mul 2) (by positivity)).const_sub 1).fun_pow 2)
  rw [hder.deriv]
  grind

end EnergyRelaxationAndVolumeWeightingOf
